import Mathlib

/-!
# The shadow cone behind a repulsive atom: steps of the Coulomb derivation

A projectile of kinetic energy E travels along +z past an atom initially at the origin. It is repelled classically by the unscreened potential k/ρ, where ρ is their separation. Dc = k/E is the separation at which the potential equals E, and b is the impact parameter.

Except in the last theorem, the deflection is weak and treated to first order in the force. In a plane at distance d ≫ b behind the atom, the projectile arrives at radius b + Dc·d/b from the z axis. A uniform parallel beam leaves a shadow there of radius Rr = 2√(Dc·d). At radius rr, with Rr < rr ≪ d, the flux divided by the incident flux is (2rr² − Rr²)/(2rr√(rr² − Rr²)).

The last theorem concerns the full orbit around a fixed atom, with ph the polar angle from the negative z axis.
-/

open Real

namespace TheShadowConeBehindARepulsive

/-- The trajectory's slope (Dc/(2b))·(1 + z/√(b² + z²)) has z-derivative Dc·b/(2(b² + z²)^(3/2)), which is the transverse Coulomb force on the undeflected path divided by 2E. -/
theorem slope_satisfies_transverse_equation_of_motion (b Dc z : ℝ) (hb : 0 < b) (hDc : 0 < Dc) (hne : √(b ^ 2 + z ^ 2) ≠ 0)
    (hne1 : 2 * (√(b ^ 2 + z ^ 2)) ^ 3 ≠ 0) :
    deriv (fun z ↦ Dc / (2 * b) * (1 + z / √(b ^ 2 + z ^ 2))) z = Dc * b / (2 * (√(b ^ 2 + z ^ 2)) ^ 3) := by
  have hder : HasDerivAt (fun z ↦ Dc / (2 * b) * (1 + z / √(b ^ 2 + z ^ 2))) _ z :=
    (((hasDerivAt_id' _).fun_div ((((hasDerivAt_id' _).fun_pow 2).const_add (b ^ 2)).sqrt (by positivity)) hne).const_add 1).const_mul (Dc / (2 * b))
  rw [hder.deriv]
  field_simp
  rw [Real.sq_sqrt (by positivity)]
  ring

/-- The transverse displacement (Dc/(2b))·(z + √(b² + z²)) has as its z-derivative the slope (Dc/(2b))·(1 + z/√(b² + z²)). -/
theorem transverse_displacement_derivative_eq_slope (b Dc z : ℝ) (hb : 0 < b) (hDc : 0 < Dc) (hne : √(b ^ 2 + z ^ 2) ≠ 0) :
    deriv (fun z ↦ Dc / (2 * b) * (z + √(b ^ 2 + z ^ 2))) z = Dc / (2 * b) * (1 + z / √(b ^ 2 + z ^ 2)) := by
  have hder : HasDerivAt (fun z ↦ Dc / (2 * b) * (z + √(b ^ 2 + z ^ 2))) _ z :=
    ((hasDerivAt_id' _).fun_add ((((hasDerivAt_id' _).fun_pow 2).const_add (b ^ 2)).sqrt (by positivity))).const_mul (Dc / (2 * b))
  rw [hder.deriv]
  ring

/-- The displacement Dc·d/b in the distant plane has derivative −1 with respect to the impact parameter at b = √(Dc·d). -/
theorem displacement_derivative_at_critical_impact_parameter_eq_neg_one (d Dc : ℝ) (hd : 0 < d) (hDc : 0 < Dc) :
    deriv (fun b ↦ Dc * d / b) (√(Dc * d)) = -1 := by
  have hder : HasDerivAt (fun b ↦ Dc * d / b) _ (√(Dc * d)) :=
    (hasDerivAt_const _ (Dc * d)).fun_div (hasDerivAt_id' _) (by positivity)
  rw [hder.deriv]
  field_simp
  rw [Real.sq_sqrt (by positivity)]
  ring

/-- At impact parameter b = √(Dc·d), the arrival radius b + Dc·d/b equals the shadow radius 2√(Dc·d). -/
theorem arrival_radius_at_critical_impact_parameter_eq_shadow_radius (d Dc : ℝ) (hd : 0 < d) (hDc : 0 < Dc) :
    √(Dc * d) + Dc * d / √(Dc * d) = 2 * √(Dc * d) := by
  simp
  ring

/-- Outside the shadow, the relative flux (2rr² − Rr²)/(2rr·w) minus 1 equals (rr − w)²/(2rr·w), where w = √(rr² − Rr²). -/
theorem relative_flux_excess_outside_shadow (rr Rr : ℝ) (hrr : 0 < rr) (hRr : 0 < Rr) (hne : 2 * rr * √(rr ^ 2 - Rr ^ 2) ≠ 0) :
    (2 * rr ^ 2 - Rr ^ 2) / (2 * rr * √(rr ^ 2 - Rr ^ 2)) - 1 = (rr - √(rr ^ 2 - Rr ^ 2)) ^ 2 / (2 * rr * √(rr ^ 2 - Rr ^ 2)) := by
  grind

/-- The inverse distance along the full orbit, 1/ρ = sin(ph)/b − Dc·(1 − cos(ph))/(2b²), has derivative 1/b with respect to ph at the incoming end, ph = 0. -/
theorem full_orbit_inverse_distance_initial_derivative (b Dc : ℝ) (hb : 0 < b) (hDc : 0 < Dc) :
    deriv (fun ph ↦ sin ph / b - Dc * (1 - cos ph) / (2 * b ^ 2)) 0 = 1 / b := by
  have hder : HasDerivAt (fun ph ↦ sin ph / b - Dc * (1 - cos ph) / (2 * b ^ 2)) _ 0 :=
    ((hasDerivAt_id' _).sin.div_const b).fun_sub ((((hasDerivAt_id' _).cos.const_sub 1).const_mul Dc).div_const (2 * b ^ 2))
  rw [hder.deriv]
  norm_num

end TheShadowConeBehindARepulsive
